import Mathlib

/-!
# Landau theory of a strain coupled to the square of an order parameter

A crystal has a uniform, dimensionless order parameter Q coupled to a uniform strain e. Its free energy density is F = A·Q²/2 + b·Q⁴/4 + c·Q⁶/6 + lam·e·Q² + C0·e²/2, where C0 is the stiffness at fixed Q and lam the coupling coefficient. Higher terms and fluctuations are neglected.

x stands for Q², and s is the stress conjugate to e. Relaxing e at fixed stress replaces b by b* = b − 2·lam²/C0; g = −b* is positive where it appears. For the ordered phase under strain, m = −lam and p = −A, both positive.

A volume strain v can also couple to Q, adding lv·v·Q² + Kb·v²/2 to the energy, with coupling coefficient lv and bulk modulus Kb.
-/

open Real

namespace LandauTheoryOfAStrainCoupled

/-- With the zero-stress strain −lam·Q²/C0 inserted, the coupling and elastic energies add up to a single term in Q⁴. It contributes −2·lam²/C0 to the coefficient of Q⁴/4. -/
theorem strain_energy_at_zero_stress_is_quartic (Q C0 lam : ℝ) (hQ : 0 < Q) (hC0 : 0 < C0) :
    lam * ((-lam) * Q ^ 2 / C0) * Q ^ 2 + C0 * ((-lam) * Q ^ 2 / C0) ^ 2 / 2 = (-(2 * lam ^ 2 / C0)) * Q ^ 4 / 4 := by
  field_simp
  ring

/-- For a negative quartic coefficient −g, the strain-relaxed free energy equals a term linear in x plus c·x/6 times the square of x − 3g/(4c). The linear term has the coefficient (A − 3g²/(16c))/2. -/
theorem relaxed_free_energy_eq_linear_term_add_square_term (x c g A : ℝ) (hx : 0 < x) (hc : 0 < c) (hg : 0 < g) :
    A * x / 2 - g * x ^ 2 / 4 + c * x ^ 3 / 6 = (A - 3 * g ^ 2 / (16 * c)) * x / 2 + c * x * (x - 3 * g / (4 * c)) ^ 2 / 6 := by
  field_simp
  ring

/-- When Q² follows the strain along the ordered solution, the derivative of the stress with respect to the strain e is C0 − 2m²/(b + 2c·Q²). -/
theorem ordered_phase_stiffness_eq (b c C0 m p e : ℝ) (hb : 0 < b) (hc : 0 < c) (hC0 : 0 < C0) (hm : 0 < m) (hp : 0 < p)
    (he : 0 < e)
    (hne : b + 2 * c * ((-b) + √(b ^ 2 + 4 * c * (p + 2 * m * e))) / (2 * c) ≠ 0) :
    deriv (fun e ↦ C0 * e - m * ((-b) + √(b ^ 2 + 4 * c * (p + 2 * m * e))) / (2 * c)) e = C0 - 2 * m ^ 2 / (b + 2 * c * ((-b) + √(b ^ 2 + 4 * c * (p + 2 * m * e))) / (2 * c)) := by
  have hder : HasDerivAt (fun e ↦ C0 * e - m * ((-b) + √(b ^ 2 + 4 * c * (p + 2 * m * e))) / (2 * c)) _ e :=
    ((hasDerivAt_id' _).const_mul C0).fun_sub (((((((((hasDerivAt_id' _).const_mul (2 * m)).const_add p).const_mul (4 * c)).const_add (b ^ 2)).sqrt (by positivity)).const_add (-b)).const_mul m).div_const (2 * c))
  rw [hder.deriv]
  grind

/-- With the strain (s − lam·x)/C0 inserted, the coupling energy, the elastic energy and the stress term −s·e add up to a part independent of x, a linear part and a quadratic part. The linear part adds 2·lam·s/C0 to A, and the quadratic part adds −2·lam²/C0 to b. -/
theorem strain_terms_at_fixed_stress (x C0 lam s : ℝ) (hx : 0 < x) (hC0 : 0 < C0) :
    lam * ((s - lam * x) / C0) * x + C0 * ((s - lam * x) / C0) ^ 2 / 2 - s * ((s - lam * x) / C0) = (-s ^ 2) / (2 * C0) + 2 * lam * s / C0 * x / 2 - 2 * lam ^ 2 / C0 * x ^ 2 / 4 := by
  field_simp
  ring

/-- With the zero-pressure volume strain −lv·x/Kb inserted, the volume coupling and elastic energies add up to a single term in x², that is, in Q⁴. It contributes −2·lv²/Kb to the quartic coefficient. -/
theorem volume_strain_energy_at_zero_pressure_is_quartic (x Kb lv : ℝ) (hx : 0 < x) (hKb : 0 < Kb) :
    lv * ((-lv) * x / Kb) * x + Kb * ((-lv) * x / Kb) ^ 2 / 2 = (-(2 * lv ^ 2 / Kb)) * x ^ 2 / 4 := by
  field_simp
  ring

end LandauTheoryOfAStrainCoupled
